import Mathlib

/-!
# Creep exponent of a ferroelectric domain wall and local exponent at the line-to-sheet crossover

A pinned domain wall in a ferroelectric film creeps by thermal activation in a driving field of magnitude E. The wall has short-ranged elasticity and small slopes, and its barriers are taken to scale as the elastic energy. d is the number of directions within the wall (1 for a line, 2 for a sheet). z is the roughness exponent: a segment of length L is displaced in proportion to L^z. The barrier then scales as E^(−m), with the creep exponent m = (d − 2 + 2z)/(2 − z).

Between the sheet and line regimes, the critical segment is as long as the film is thick, and the barrier is B = U_t(1 − w). Here U_t is the elastic energy of that segment, and w = E/E_t, where E_t is the field at which the segment's field energy equals U_t.
-/

open Real

namespace CreepExponentOfAFerroelectricDomain

/-- The creep exponent (d − 2 + 2z)/(2 − z) equals (d + 2)/(2 − z) − 2. -/
theorem creep_exponent_eq_div_sub_two (d z : ℝ) (hd : 0 < d) (hz : 0 < z) (hne : 2 - z ≠ 0) :
    (d - 2 + 2 * z) / (2 - z) = (d + 2) / (2 - z) - 2 := by
  field_simp
  ring

/-- The derivative of the creep exponent with respect to the roughness exponent z, at fixed d, is (d + 2)/(2 − z)². -/
theorem deriv_creep_exponent_wrt_roughness (d z : ℝ) (hd : 0 < d) (hz : 0 < z) (hne : 2 - z ≠ 0) (hne1 : (2 - z) ^ 2 ≠ 0) :
    deriv (fun z ↦ (d - 2 + 2 * z) / (2 - z)) z = (d + 2) / (2 - z) ^ 2 := by
  have hder : HasDerivAt (fun z ↦ (d - 2 + 2 * z) / (2 - z)) _ z :=
    (((hasDerivAt_id' _).const_mul 2).const_add (d - 2)).fun_div ((hasDerivAt_id' _).const_sub 2) hne
  rw [hder.deriv]
  ring

/-- For the crossover barrier B = U_t(1 − w), the local exponent −d ln B/d ln E equals w/(1 − w). -/
theorem local_exponent_of_crossover_barrier (w : ℝ) (hw : 0 < w) (hne : 1 - w ≠ 0) :
    (-w) * deriv (fun w ↦ log (1 - w)) w = w / (1 - w) := by
  have hder : HasDerivAt (fun w ↦ log (1 - w)) _ w :=
    ((hasDerivAt_id' _).const_sub 1).log hne
  rw [hder.deriv]
  ring

end CreepExponentOfAFerroelectricDomain
